import Mathlib

/-!
# Moments of the local density of states and the shape parameter s in a tight-binding solid

Consider a tight-binding solid with one orthonormal orbital per site, equal on-site energies and nearest-neighbour hopping integral β < 0; b = −β is its magnitude. Every site has zz neighbours; r3 triangles and r4 four-membered rings pass through the chosen site. Counting closed paths gives the moments of its local density of states about the on-site energy, taken here as premises: μ₂ = zz·b², μ₃ = −2·r3·b³, μ₄ = [zz(2·zz − 1) + 2·r4]·b⁴. The shape parameter is s = μ₄/μ₂² − μ₃²/μ₂³ − 1, and g = μ₃/(√μ₂)³ is the skewness. Measured from the on-site energy in units of √μ₂, two levels x± = g/2 ± √(1 + g²/4) carry weights w₊ = −x₋/(x₊ − x₋) and w₋ = x₊/(x₊ − x₋). Finally, lam is the exponent in a model density proportional to (1 − u²)^lam, with scaled energy −1 < u < 1.
-/

open Real

namespace MomentsOfTheLocalDensityOf

/-- The two levels x₊ and x₋ with weights w₊ and w₋ have third moment w₊x₊³ + w₋x₋³ equal to the skewness g. -/
theorem two_level_third_moment_eq_skewness (g : ℝ) (hne : 2 * √(1 + g ^ 2 / 4) ≠ 0) :
    ((-(g / 2 - √(1 + g ^ 2 / 4))) * (g / 2 + √(1 + g ^ 2 / 4)) ^ 3 + (g / 2 + √(1 + g ^ 2 / 4)) * (g / 2 - √(1 + g ^ 2 / 4)) ^ 3) / (2 * √(1 + g ^ 2 / 4)) = g := by
  grind

/-- The two levels x₊ and x₋ with weights w₊ and w₋ have fourth moment w₊x₊⁴ + w₋x₋⁴ equal to g² + 1. -/
theorem two_level_fourth_moment_eq_skewness_sq_add_one (g : ℝ) (hne : 2 * √(1 + g ^ 2 / 4) ≠ 0) :
    ((-(g / 2 - √(1 + g ^ 2 / 4))) * (g / 2 + √(1 + g ^ 2 / 4)) ^ 4 + (g / 2 + √(1 + g ^ 2 / 4)) * (g / 2 - √(1 + g ^ 2 / 4)) ^ 4) / (2 * √(1 + g ^ 2 / 4)) = g ^ 2 + 1 := by
  grind

/-- For positive zz, r3, r4 and b, inserting the path-count moments into s = μ₄/μ₂² − μ₃²/μ₂³ − 1 gives 1 − 1/zz + 2·r4/zz² − 4·r3²/zz³, independent of the hopping magnitude b. -/
theorem shape_parameter_from_coordination_and_ring_counts (zz r3 r4 b : ℝ) (hzz : 0 < zz) (hr3 : 0 < r3) (hr4 : 0 < r4) (hb : 0 < b) :
    (zz * (2 * zz - 1) + 2 * r4) * b ^ 4 / (zz * b ^ 2) ^ 2 - (2 * r3 * b ^ 3) ^ 2 / (zz * b ^ 2) ^ 3 - 1 = 1 - 1 / zz + 2 * r4 / zz ^ 2 - 4 * r3 ^ 2 / zz ^ 3 := by
  field_simp
  ring

/-- Take as given the second moment 1/(2·lam + 3), the vanishing third moment and the fourth moment 3/[(2·lam + 3)(2·lam + 5)] of the model density proportional to (1 − u²)^lam. For lam > 0, the shape parameter formed from them equals 4(lam + 1)/(2·lam + 5). -/
theorem shape_parameter_from_model_density_moments (lam : ℝ) (hlam : 0 < lam) :
    3 * (2 * lam + 3) ^ 2 / ((2 * lam + 3) * (2 * lam + 5)) - 1 = 4 * (lam + 1) / (2 * lam + 5) := by
  field_simp
  ring

end MomentsOfTheLocalDensityOf
